import Mathlib

/-!
# Arsenic Balance at a Silicon Surface in Plasma Doping

An arsenic-bearing plasma doses initially clean silicon under steady ion bombardment. Per ion, q arsenic atoms arrive and stay. At arsenic surface fraction x, each ion sputters yd·x arsenic and ys·(1 − x) silicon atoms, and Gx is the net number of atoms the surface gains per ion. Sputtering is the only loss.

The surface is a uniformly mixed layer with a fixed number of arsenic and silicon atoms per unit area. During erosion, clean silicon enters it from below; during growth, material of the layer's composition is left behind below. The variable u is the ion fluence (ions per unit area) divided by that fixed number. The arsenic fractions at u, starting from clean silicon, are cE if the surface erodes throughout and cG if it grows throughout; w stands for exp(−(q − yd + ys)·u).
-/

open Real

namespace ArsenicBalanceAtASiliconSurface

/-- The arsenic supply per ion, minus the sputtered arsenic and the arsenic left behind below the growing layer, equals (1 − x)·(q − (yd − ys)·x). -/
theorem growth_arsenic_balance_factorization (q yd ys x Gx : ℝ) (hq : 0 < q) (hyd : 0 < yd) (hys : 0 < ys) (hx : 0 < x)
    (eGx : Gx = q - yd * x - ys * (1 - x)) :
    q - yd * x - x * Gx = (1 - x) * (q - (yd - ys) * x) := by
  subst eGx
  ring

/-- At the arsenic fraction q/yd, the net number of atoms gained per ion is minus the number of silicon atoms sputtered per ion, −ys·(1 − q/yd). -/
theorem net_atom_gain_at_eroding_steady_fraction (q yd ys : ℝ) (hq : 0 < q) (hyd : 0 < yd) (hys : 0 < ys) :
    q - yd * (q / yd) - ys * (1 - q / yd) = (-ys) * (1 - q / yd) := by
  field_simp
  ring

/-- At x = q/(yd − ys), where the second factor of the growth balance vanishes, the net number of atoms gained per ion is −ys. -/
theorem net_atom_gain_at_second_growth_root (q yd ys : ℝ) (hq : 0 < q) (hyd : 0 < yd) (hys : 0 < ys) (hne : yd - ys ≠ 0) :
    q - yd * (q / (yd - ys)) - ys * (1 - q / (yd - ys)) = -ys := by
  field_simp
  ring

/-- The arsenic fraction cE = (q/yd)·(1 − exp(−yd·u)) satisfies the rate equation for erosion: its derivative with respect to u is q − yd·cE. -/
theorem erosion_fraction_satisfies_arsenic_balance (q yd u cE : ℝ) (hq : 0 < q) (hyd : 0 < yd) (hu : 0 < u)
    (ecE : cE = q / yd * (1 - exp ((-yd) * u))) :
    deriv (fun u ↦ q / yd * (1 - exp ((-yd) * u))) u = q - yd * cE := by
  subst ecE
  have hder : HasDerivAt (fun u ↦ q / yd * (1 - exp ((-yd) * u))) _ u :=
    (((hasDerivAt_id' _).const_mul (-yd)).exp.const_sub 1).const_mul (q / yd)
  rw [hder.deriv]
  field_simp
  ring

/-- The arsenic fraction cG = q·(1 − w)/(q − (yd − ys)·w) satisfies the rate equation for growth: its derivative with respect to u is (1 − cG)·(q − (yd − ys)·cG). -/
theorem growth_fraction_satisfies_rate_equation (q yd ys u w cG : ℝ) (hq : 0 < q) (hyd : 0 < yd) (hys : 0 < ys) (hu : 0 < u)
    (hne : q - (yd - ys) * w ≠ 0) (hne1 : q - (yd - ys) * exp ((-(q - yd + ys)) * u) ≠ 0)
    (ew : w = exp ((-(q - yd + ys)) * u)) (ecG : cG = q * (1 - w) / (q - (yd - ys) * w)) :
    deriv (fun u ↦ q * (1 - exp ((-(q - yd + ys)) * u)) / (q - (yd - ys) * exp ((-(q - yd + ys)) * u))) u = (1 - cG) * (q - (yd - ys) * cG) := by
  subst ecG ew
  have hder : HasDerivAt (fun u ↦ q * (1 - exp ((-(q - yd + ys)) * u)) / (q - (yd - ys) * exp ((-(q - yd + ys)) * u))) _ u :=
    ((((hasDerivAt_id' _).const_mul (-(q - yd + ys))).exp.const_sub 1).const_mul q).fun_div ((((hasDerivAt_id' _).const_mul (-(q - yd + ys))).exp.const_mul (yd - ys)).const_sub q) hne1
  rw [hder.deriv]
  grind

/-- For yd ≠ ys, the formula for the total arsenic inventory during growth, divided by the number of atoms in the mixed layer (both per unit area), has the derivative q − yd·cG with respect to u. This is the arsenic supply minus the sputtered arsenic per ion. -/
theorem growth_inventory_satisfies_arsenic_balance (q yd ys u w cG : ℝ) (hq : 0 < q) (hyd : 0 < yd) (hys : 0 < ys) (hu : 0 < u)
    (hne : q - (yd - ys) * w ≠ 0) (hne1 : yd - ys ≠ 0) (hne2 : q - yd + ys ≠ 0)
    (ew : w = exp ((-(q - yd + ys)) * u)) (ecG : cG = q * (1 - w) / (q - (yd - ys) * w)) :
    deriv (fun u ↦ (q - yd) * u + yd / (yd - ys) * log ((q - (yd - ys) * exp ((-(q - yd + ys)) * u)) / (q - yd + ys))) u = q - yd * cG := by
  subst ecG ew
  have hder : HasDerivAt (fun u ↦ (q - yd) * u + yd / (yd - ys) * log ((q - (yd - ys) * exp ((-(q - yd + ys)) * u)) / (q - yd + ys))) _ u :=
    ((hasDerivAt_id' _).const_mul (q - yd)).fun_add (((((((hasDerivAt_id' _).const_mul (-(q - yd + ys))).exp.const_mul (yd - ys)).const_sub q).div_const (q - yd + ys)).log (by positivity)).const_mul (yd / (yd - ys)))
  rw [hder.deriv]
  grind

end ArsenicBalanceAtASiliconSurface
